import Mathlib

/-!
# Fermi wavenumbers and electron density of a Rashba-split electron gas

In a two-dimensional electron gas with a parabolic band of mass m, Rashba coupling α > 0 splits the band into two spin branches with energies ħ²k²/(2m) ± αk at wavenumber k. The upper branch has the plus sign. Both branches are occupied at the Fermi energy ε, which is measured from the point k = 0 where they meet.

The symbol ka is the Rashba wavenumber mα/ħ², and k0 is √(ka² + 2mε/ħ²). The Fermi wavenumbers are k0 − ka on the upper branch and k0 + ka on the lower one. Energies are divided by ħ²/m, so the branch energies read k²/2 ± ka·k. A branch filled up to wavenumber k holds k²/(4π) electrons per area.
-/

open Real

namespace FermiWavenumbersAndElectronDensityOf

/-- On the upper branch, the energy at wavenumber k0 − ka, divided by ħ²/m, is (k0² − ka²)/2. -/
theorem upper_branch_energy_at_fermi_wavenumber (k0 ka : ℝ) (hk0 : 0 < k0) (hka : 0 < ka) :
    (k0 - ka) ^ 2 / 2 + ka * (k0 - ka) = (k0 ^ 2 - ka ^ 2) / 2 := by
  ring

/-- On the lower branch, the energy at wavenumber k0 + ka, divided by ħ²/m, is (k0² − ka²)/2. -/
theorem lower_branch_energy_at_fermi_wavenumber (k0 ka : ℝ) (hk0 : 0 < k0) (hka : 0 < ka) :
    (k0 + ka) ^ 2 / 2 - ka * (k0 + ka) = (k0 ^ 2 - ka ^ 2) / 2 := by
  ring

/-- The electron densities of the two branches, filled up to k0 − ka and k0 + ka, add up to (k0² + ka²)/(2π). -/
theorem electron_density_of_both_branches (k0 ka : ℝ) (hk0 : 0 < k0) (hka : 0 < ka) :
    ((k0 - ka) ^ 2 + (k0 + ka) ^ 2) / (4 * π) = (k0 ^ 2 + ka ^ 2) / (2 * π) := by
  ring

end FermiWavenumbersAndElectronDensityOf
